import Mathlib

/-!
# Error magnification in isotope dilution

In isotope dilution, ns atoms of spike are mixed completely with an unknown number Nx of sample atoms of a two-isotope element such as copper. The isotope ratio (⁶³Cu/⁶⁵Cu) is rx in the sample, rs in the spike and r in the mixture; r lies strictly between the positive, unequal rx and rs. Without contamination or isotope-selective loss, Nx = ns·(1+rx)/(1+rs)·(r−rs)/(rx−r). Only r carries error, with relative standard deviation ε. To first order, Nx has relative standard deviation Mε, where the error magnification is M = |∂ln Nx/∂ln r| = r·|rx−rs|/((r−rs)(rx−r)). If the noise comes from two independent Poisson counts with fixed expected total n, their means are n·r/(1+r) and n/(1+r), and ε² is, to first order, the sum of the reciprocals of these means. The symbol lam is a positive factor multiplying all three ratios.
-/

open Real

namespace ErrorMagnificationInIsotopeDilution

/-- The logarithmic derivative of the sample amount Nx with respect to the mixture ratio, (r/Nx)·dNx/dr, equals r(rx−rs)/((r−rs)(rx−r)). -/
theorem log_derivative_of_sample_amount (r rx rs ns : ℝ) (hr : 0 < r) (hrx : 0 < rx) (hrs : 0 < rs) (hns : 0 < ns)
    (hne : ns * (1 + rx) / (1 + rs) * (r - rs) / (rx - r) ≠ 0) (hne1 : rx - r ≠ 0)
    (hne2 : (r - rs) * (rx - r) ≠ 0) :
    r * deriv (fun r ↦ ns * (1 + rx) / (1 + rs) * (r - rs) / (rx - r)) r / (ns * (1 + rx) / (1 + rs) * (r - rs) / (rx - r)) = r * (rx - rs) / ((r - rs) * (rx - r)) := by
  have hder : HasDerivAt (fun r ↦ ns * (1 + rx) / (1 + rs) * (r - rs) / (rx - r)) _ r :=
    (((hasDerivAt_id' _).sub_const rs).const_mul (ns * (1 + rx) / (1 + rs))).fun_div ((hasDerivAt_id' _).const_sub rx) hne1
  rw [hder.deriv]
  field_simp
  ring

/-- The two terms r/(r−rs) and r/(rx−r) of ∂ln Nx/∂ln r add up to r(rx−rs)/((r−rs)(rx−r)). -/
theorem signed_magnification_as_single_fraction (r rx rs : ℝ) (hr : 0 < r) (hrx : 0 < rx) (hrs : 0 < rs) (hne : r - rs ≠ 0)
    (hne1 : rx - r ≠ 0) (hne2 : (r - rs) * (rx - r) ≠ 0) :
    r / (r - rs) + r / (rx - r) = r * (rx - rs) / ((r - rs) * (rx - r)) := by
  field_simp
  ring

/-- The quantity (r−rs)(rx−r)/r, which is |rx−rs|/M, equals rx + rs − r − rx·rs/r. -/
theorem scaled_reciprocal_magnification_expanded (r rx rs : ℝ) (hr : 0 < r) (hrx : 0 < rx) (hrs : 0 < rs) :
    (r - rs) * (rx - r) / r = rx + rs - r - rx * rs / r := by
  field_simp
  ring

/-- The quantity r/((r−rs)(rx−r)), which is M without its constant factor |rx−rs|, has the logarithmic slope (r²−rx·rs)/((r−rs)(rx−r)) with respect to ln r. -/
theorem log_slope_of_magnification (r rx rs : ℝ) (hr : 0 < r) (hrx : 0 < rx) (hrs : 0 < rs)
    (hne : r / ((r - rs) * (rx - r)) ≠ 0) (hne1 : (r - rs) * (rx - r) ≠ 0) :
    r * deriv (fun r ↦ r / ((r - rs) * (rx - r))) r / (r / ((r - rs) * (rx - r))) = (r ^ 2 - rx * rs) / ((r - rs) * (rx - r)) := by
  have hder : HasDerivAt (fun r ↦ r / ((r - rs) * (rx - r))) _ r :=
    (hasDerivAt_id' _).fun_div (((hasDerivAt_id' _).sub_const rs).fun_mul ((hasDerivAt_id' _).const_sub rx)) hne1
  rw [hder.deriv]
  field_simp
  ring

/-- The three terms of d ln M/d ln r combine as 1 − r/(r−rs) + r/(rx−r) = (r²−rx·rs)/((r−rs)(rx−r)). -/
theorem log_slope_terms_as_single_fraction (r rx rs : ℝ) (hr : 0 < r) (hrx : 0 < rx) (hrs : 0 < rs) (hne : r - rs ≠ 0)
    (hne1 : rx - r ≠ 0) (hne2 : (r - rs) * (rx - r) ≠ 0) :
    1 - r / (r - rs) + r / (rx - r) = (r ^ 2 - rx * rs) / ((r - rs) * (rx - r)) := by
  field_simp
  ring

/-- For the same sample and spike, the expression (r−rs)(rx−r)/r for |rx−rs|/M, taken at r, minus the same expression taken at 1/r, equals (1−rx·rs)(1/r−r). -/
theorem scaled_reciprocal_magnification_difference_at_inverse_ratio (r rx rs : ℝ) (hr : 0 < r) (hrx : 0 < rx) (hrs : 0 < rs) :
    (r - rs) * (rx - r) / r - (1 / r - rs) * (rx - 1 / r) * r = (1 - rx * rs) * (1 / r - r) := by
  field_simp
  ring

/-- The reciprocals of the two mean counts, whose sum is the first-order relative variance ε² of the counted ratio, add up to (1+r)²/(n·r). -/
theorem sum_of_reciprocal_mean_counts (r n : ℝ) (hr : 0 < r) (hn : 0 < n) :
    1 / (n * r / (1 + r)) + 1 / (n / (1 + r)) = (1 + r) ^ 2 / (n * r) := by
  field_simp

/-- At fixed expected total count n, the counting error ε = (1+r)/√(n·r) has the logarithmic slope (r/ε)·dε/dr = (r−1)/(2(r+1)). -/
theorem log_slope_of_counting_error (r n : ℝ) (hr : 0 < r) (hn : 0 < n) :
    r * deriv (fun r ↦ (1 + r) / √(n * r)) r / ((1 + r) / √(n * r)) = (r - 1) / (2 * (r + 1)) := by
  have hder : HasDerivAt (fun r ↦ (1 + r) / √(n * r)) _ r :=
    ((hasDerivAt_id' _).const_add 1).fun_div (((hasDerivAt_id' _).const_mul n).sqrt (by positivity)) (by positivity)
  rw [hder.deriv]
  field_simp
  rw [Real.sq_sqrt (by positivity)]
  ring

/-- The signed magnification r(rx−rs)/((r−rs)(rx−r)) is unchanged when the ratios of mixture, sample and spike are all multiplied by the same positive factor lam. -/
theorem signed_magnification_invariant_under_common_scaling (r rx rs lam : ℝ) (hr : 0 < r) (hrx : 0 < rx) (hrs : 0 < rs) (hlam : 0 < lam)
    (hne : (lam * r - lam * rs) * (lam * rx - lam * r) ≠ 0) (hne1 : (r - rs) * (rx - r) ≠ 0) :
    lam * r * (lam * rx - lam * rs) / ((lam * r - lam * rs) * (lam * rx - lam * r)) = r * (rx - rs) / ((r - rs) * (rx - r)) := by
  field_simp

/-- The quantity r/((r−rs)(rx−r)), which is M/|rx−rs|, is unchanged when r is replaced by rx·rs/r, its mirror image about √(rx·rs) on a logarithmic scale. -/
theorem magnification_invariant_under_reflection_about_geometric_mean (r rx rs : ℝ) (hr : 0 < r) (hrx : 0 < rx) (hrs : 0 < rs)
    (hne : (rx * rs / r - rs) * (rx - rx * rs / r) ≠ 0) (hne1 : (r - rs) * (rx - r) ≠ 0) :
    rx * rs / r / ((rx * rs / r - rs) * (rx - rx * rs / r)) = r / ((r - rs) * (rx - r)) := by
  field_simp

end ErrorMagnificationInIsotopeDilution
